import Mathlib

/-!
# Overlay signal and information from two interfering gratings

Two stacked mirror-symmetric gratings of equal pitch p are lit at normal incidence. In each of the diffraction orders +1 and −1, two coherent beams interfere, one diffracted by each grating. The weaker beam alone would give the mean count w per order, and q is the weaker-to-stronger amplitude ratio, so the stronger beam alone would give w/q². At zero overlay, b is the phase of the weaker beam relative to the stronger.

The overlay x is the displacement of the grating that gives the weaker beam relative to the other grating, and f = 2πx/p is the overlay phase. The mean counts in the orders ±1 are w/q²·(1 + q² + 2q cos(b ∓ f)). The counts are taken as independent Poisson variables without background. Their Fisher information about f is then the sum over both orders of (dN/df)²/N, where N is the mean count of an order.
-/

open Real

namespace OverlaySignalAndInformationFromTwo

/-- The mean count in order +1 minus that in order −1 has the derivative 8πw sin b/(qp) with respect to the overlay x, at zero overlay. -/
theorem overlay_sensitivity_of_order_difference (q b w p : ℝ) (hq : 0 < q) (hw : 0 < w) (hp : 0 < p) :
    deriv (fun x ↦ w / q ^ 2 * (1 + q ^ 2 + 2 * q * cos (b - 2 * π * x / p)) - w / q ^ 2 * (1 + q ^ 2 + 2 * q * cos (b + 2 * π * x / p))) 0 = 8 * π * w * sin b / (q * p) := by
  have hder : HasDerivAt (fun x ↦ w / q ^ 2 * (1 + q ^ 2 + 2 * q * cos (b - 2 * π * x / p)) - w / q ^ 2 * (1 + q ^ 2 + 2 * q * cos (b + 2 * π * x / p))) _ 0 :=
    (((((((hasDerivAt_id' _).const_mul (2 * π)).div_const p).const_sub b).cos.const_mul (2 * q)).const_add (1 + q ^ 2)).const_mul (w / q ^ 2)).fun_sub (((((((hasDerivAt_id' _).const_mul (2 * π)).div_const p).const_add b).cos.const_mul (2 * q)).const_add (1 + q ^ 2)).const_mul (w / q ^ 2))
  rw [hder.deriv]
  grind

/-- At zero overlay and with nonzero mean counts, the Fisher information of the two counts about the overlay phase f is 8w sin²b/(1 + q² + 2q cos b). -/
theorem fisher_information_about_overlay_phase (q b w : ℝ) (hq : 0 < q) (hw : 0 < w)
    (hne : w / q ^ 2 * (1 + q ^ 2 + 2 * q * cos (b - 0)) ≠ 0)
    (hne1 : w / q ^ 2 * (1 + q ^ 2 + 2 * q * cos (b + 0)) ≠ 0)
    (hne2 : 1 + q ^ 2 + 2 * q * cos b ≠ 0) :
    (deriv (fun f ↦ w / q ^ 2 * (1 + q ^ 2 + 2 * q * cos (b - f))) 0) ^ 2 / (w / q ^ 2 * (1 + q ^ 2 + 2 * q * cos (b - 0))) + (deriv (fun f ↦ w / q ^ 2 * (1 + q ^ 2 + 2 * q * cos (b + f))) 0) ^ 2 / (w / q ^ 2 * (1 + q ^ 2 + 2 * q * cos (b + 0))) = 8 * w * (sin b) ^ 2 / (1 + q ^ 2 + 2 * q * cos b) := by
  have hder1 : HasDerivAt (fun f ↦ w / q ^ 2 * (1 + q ^ 2 + 2 * q * cos (b - f))) _ 0 :=
    ((((hasDerivAt_id' _).const_sub b).cos.const_mul (2 * q)).const_add (1 + q ^ 2)).const_mul (w / q ^ 2)
  have hder2 : HasDerivAt (fun f ↦ w / q ^ 2 * (1 + q ^ 2 + 2 * q * cos (b + f))) _ 0 :=
    ((((hasDerivAt_id' _).const_add b).cos.const_mul (2 * q)).const_add (1 + q ^ 2)).const_mul (w / q ^ 2)
  rw [hder1.deriv, hder2.deriv]
  field_simp
  ring

end OverlaySignalAndInformationFromTwo
